import Mathlib

/-!
# Poole-Frenkel emission averaged over directions

A hole leaves a Mg acceptor in GaN by thermal activation in a uniform electric field. It moves along a straight ray from the ion, and the field lowers the barrier on downhill rays. Uphill rays keep their zero-field rate, and the rate prefactor depends on neither field nor direction. The enhancement is the emission rate with the field divided by the rate without it, averaged over all directions.

The symbol u is the barrier lowering along the field divided by kT, and dg is the derivative of the enhancement with respect to u for an unscreened Coulomb well in an isotropic medium. For a general attractive well −B/rˢ, with B > 0 and r the distance from the ion, s is the power of r. The lowering on a downhill ray is then proportional to (cos θ)ᵖ, where θ is the angle to the field and p = s/(s + 1).
-/

open Real

namespace PooleFrenkelEmissionAveragedOverDirections

/-- For u > 0, the derivative with respect to u of the direction-averaged enhancement for a Coulomb well, 1/2 + (1 + (u − 1) exp(u))/u², is ((u² − 2u + 2) exp(u) − 2)/u³. -/
theorem deriv_coulomb_enhancement_eq (u dg : ℝ) (hu : 0 < u) (edg : dg = ((u ^ 2 - 2 * u + 2) * exp u - 2) / u ^ 3) :
    deriv (fun u ↦ 1 / 2 + (1 + (u - 1) * exp u) / u ^ 2) u = dg := by
  subst edg
  have hder : HasDerivAt (fun u ↦ 1 / 2 + (1 + (u - 1) * exp u) / u ^ 2) _ u :=
    (((((hasDerivAt_id' _).sub_const 1).fun_mul (hasDerivAt_id' _).exp).const_add 1).fun_div ((hasDerivAt_id' _).fun_pow 2) (by positivity)).const_add (1 / 2)
  rw [hder.deriv]
  field_simp
  ring

/-- For a well −B/rˢ with s > 0, the coefficient 1/(2(1 + p)) of the term linear in u in the direction-averaged enhancement equals (s + 1)/(2(2s + 1)). -/
theorem linear_enhancement_coeff_in_terms_of_well_power (s p : ℝ) (hs : 0 < s) (ep : p = s / (s + 1)) :
    1 / (2 * (1 + p)) = (s + 1) / (2 * (2 * s + 1)) := by
  subst ep
  field_simp
  ring

end PooleFrenkelEmissionAveragedOverDirections
